import Mathlib

/-!
# Hole band parameters of a cubic semiconductor and their sensitivities

Near the valence-band top of a silicon-like crystal, the fourfold J = 3/2 level is treated without coupling to the split-off level. Electron energies are counted upward, and coefficients of k² are in units of ħ²/2m0. In the orbital basis X, Y, Z the matrix has diagonal elements such as k² + Ls kx² + Ms(ky² + kz²) and off-diagonal elements such as Ns kx ky. The bands are E = A k² ± √(B²k⁴ + C²S), with S = kx²ky² + ky²kz² + kz²kx² and C² = D² − 3B². As, Bs and Ds are A, B and D with their signs; g2s and g3s are the Luttinger parameters γ2 and γ3. Ax, Bx, Cx and gx are the magnitudes |A|, |B|, |C| and |γ3|. The heavy-hole mass along [111] is m0/(Ax − 2 gx).
-/

open Real

namespace HoleBandParametersOfACubic

/-- With γ2, γ3, B and D expressed through L, M and N, 12(γ3² − γ2²) equals D² − 3B². -/
theorem twelve_mul_gamma3_sq_sub_gamma2_sq (Ls Ms Ns Bs Ds g2s g3s : ℝ) (eBs : Bs = (Ls - Ms) / 3) (eDs : Ds = Ns / √3)
    (eg2s : g2s = (-(Ls - Ms)) / 6) (eg3s : g3s = (-Ns) / 6) :
    12 * (g3s ^ 2 - g2s ^ 2) = Ds ^ 2 - 3 * Bs ^ 2 := by
  subst eg3s eg2s eDs eBs
  field_simp
  rw [Real.sq_sqrt (by positivity)]
  ring

/-- At fixed |A|, the relative change of the [111] heavy-hole mass, 1/(|A| − 2|γ3|) in units of m0, per small relative change of |γ3| is 2|γ3|/(|A| − 2|γ3|). -/
theorem relative_sensitivity_of_mass_111_to_abs_gamma3 (Ax gx : ℝ) (hAx : 0 < Ax) (hgx : 0 < gx) (hne : Ax - 2 * gx ≠ 0) :
    gx * deriv (fun gx ↦ 1 / (Ax - 2 * gx)) gx * (Ax - 2 * gx) = 2 * gx / (Ax - 2 * gx) := by
  have hder : HasDerivAt (fun gx ↦ 1 / (Ax - 2 * gx)) _ gx :=
    (hasDerivAt_const _ 1).fun_div (((hasDerivAt_id' _).const_mul 2).const_sub Ax) hne
  rw [hder.deriv]
  field_simp
  ring

end HoleBandParametersOfACubic
